import Mathlib

/-!
# Error propagation for an atomic fraction from XPS peak areas

In X-ray photoelectron spectroscopy, the fraction of A atoms among the A and B atoms of a homogeneous layer is computed from one line of each element. IA and IB are the net peak areas, SA and SB the relative sensitivity factors, and X = (IA/SA)/(IA/SA + IB/SB) is the fraction. The variable y stands for ln((IA/SA)/(IB/SB)). JA, JB and Y are the peak areas and the fraction for a second spectrum, evaluated with the same SA and SB.

Two variances are compared at X = 1/2, for fixed sensitivity factors and independent errors of the peak areas with the same relative standard deviation ep. corr is the first-order variance of X, and quot is the variance from the quotient rule when the numerator and denominator of X are treated as independent.
-/

open Real

namespace ErrorPropagationForAnAtomicFraction

/-- The derivative of the fraction 1/(1 + exp(−y)) with respect to y equals the fraction times one minus the fraction. -/
theorem deriv_fraction_wrt_log_ratio (y : ℝ) :
    deriv (fun y ↦ 1 / (1 + exp (-y))) y = 1 / (1 + exp (-y)) * (1 - 1 / (1 + exp (-y))) := by
  have hder : HasDerivAt (fun y ↦ 1 / (1 + exp (-y))) _ y :=
    (hasDerivAt_const _ 1).fun_div ((hasDerivAt_id' _).fun_neg.exp.const_add 1) (by positivity)
  rw [hder.deriv]
  field_simp
  ring

/-- At X = 1/2 and equal relative errors of the peak areas, the quotient rule for independent quantities gives three times the correct first-order variance of the fraction. -/
theorem quotient_rule_variance_eq_three_mul_correct (ep corr quot : ℝ) (hep : 0 < ep) (ecorr : corr = 1 / 4 * (1 / 4) * (2 * ep ^ 2))
    (equot : quot = 1 / 4 * (ep ^ 2 + (ep ^ 2 + ep ^ 2) / 4)) :
    quot = 3 * corr := by
  subst equot ecorr
  ring

/-- At X = 1/2 and equal relative errors of the peak areas, subtracting the covariance term ep²/4 from the quotient-rule variance gives the correct first-order variance. -/
theorem quotient_rule_variance_sub_covariance_term (ep corr quot : ℝ) (hep : 0 < ep) (ecorr : corr = 1 / 4 * (1 / 4) * (2 * ep ^ 2))
    (equot : quot = 1 / 4 * (ep ^ 2 + (ep ^ 2 + ep ^ 2) / 4)) :
    quot - 1 / 4 * ep ^ 2 = corr := by
  subst equot ecorr
  ring

/-- The derivative of the difference Y − X between the fractions of two spectra with respect to their common sensitivity factor SB, multiplied by SB, is (Y − X)(1 − X − Y). -/
theorem fraction_change_response_to_shared_sensitivity_factor (IA IB SA SB JA JB X Y : ℝ) (hIA : 0 < IA) (hIB : 0 < IB) (hSA : 0 < SA) (hSB : 0 < SB)
    (hJA : 0 < JA) (hJB : 0 < JB) (eX : X = IA / SA / (IA / SA + IB / SB))
    (eY : Y = JA / SA / (JA / SA + JB / SB)) :
    deriv (fun SB ↦ JA / SA / (JA / SA + JB / SB) - IA / SA / (IA / SA + IB / SB)) SB * SB = (Y - X) * (1 - X - Y) := by
  subst eY eX
  have hder : HasDerivAt (fun SB ↦ JA / SA / (JA / SA + JB / SB) - IA / SA / (IA / SA + IB / SB)) _ SB :=
    ((hasDerivAt_const _ (JA / SA)).fun_div (((hasDerivAt_const _ JB).fun_div (hasDerivAt_id' _) (by positivity)).const_add (JA / SA)) (by positivity)).fun_sub ((hasDerivAt_const _ (IA / SA)).fun_div (((hasDerivAt_const _ IB).fun_div (hasDerivAt_id' _) (by positivity)).const_add (IA / SA)) (by positivity))
  rw [hder.deriv]
  field_simp
  ring

end ErrorPropagationForAnAtomicFraction
